import Mathlib

/-!
# Small-signal field, modes and resistance of a transferred-electron diode

An n-type diode of length L and area A has uniform donor density n₀, a uniform dc field and negative differential mobility μ_d. The drift velocity (dc value v₀) follows the field at once, diffusion is neglected, and the small ac field vanishes at the cathode.

The position u is the distance from the cathode divided by L. The growth parameter is x = e n₀|μ_d|L/(ε v₀), with permittivity ε. For signals varying as exp(pt) with real p, q = pL/v₀ − x, taken positive. The ac field is in units of J₁L/(ε v₀), where J₁ is the total ac current density. For an oscillating natural mode at fixed voltage, y is its angular frequency times L/v₀. Resistance means the real part of the impedance in units of L²/(ε A v₀), and the transit frequency is v₀/L.
-/

open Real

namespace SmallSignalFieldModesAndResistance

/-- The scaled ac field (1 − exp(−qu))/q satisfies the field equation for total current: its derivative with respect to u plus q times the field equals 1. -/
theorem scaled_ac_field_satisfies_field_equation (q u : ℝ) (hq : 0 < q) (hu : 0 < u) :
    deriv (fun u ↦ (1 - exp ((-q) * u)) / q) u + q * (1 - exp ((-q) * u)) / q = 1 := by
  have hder : HasDerivAt (fun u ↦ (1 - exp ((-q) * u)) / q) _ u :=
    (((hasDerivAt_id' _).const_mul (-q)).exp.const_sub 1).div_const q
  rw [hder.deriv]
  field_simp
  ring

/-- The function y cot y − 1 − ln(y/sin y), which is zero at the natural modes, has the derivative −((1 − y cot y)² + y²)/y with respect to y. -/
theorem deriv_of_mode_condition_function (y : ℝ) (hy : 0 < y) (hne : sin y ≠ 0) :
    deriv (fun y ↦ y * cos y / sin y - 1 - log (y / sin y)) y = (-((1 - y * cos y / sin y) ^ 2 + y ^ 2)) / y := by
  have hder : HasDerivAt (fun y ↦ y * cos y / sin y - 1 - log (y / sin y)) _ y :=
    ((((hasDerivAt_id' _).fun_mul (hasDerivAt_id' _).cos).fun_div (hasDerivAt_id' _).sin hne).sub_const 1).fun_sub (((hasDerivAt_id' _).fun_div (hasDerivAt_id' _).sin hne).log (by positivity))
  rw [hder.deriv]
  field_simp
  ring

/-- At half the transit frequency, the general expression for the resistance reduces to ((π² − x²)(eˣ + x + 1) − 2π²x)/(x² + π²)². -/
theorem resistance_at_half_transit_frequency (x : ℝ) (hx : 0 < x) :
    ((x ^ 2 - π ^ 2) * (exp x * cos π - x - 1) - 2 * x * π * (π - exp x * sin π)) / (x ^ 2 + π ^ 2) ^ 2 = ((π ^ 2 - x ^ 2) * (exp x + x + 1) - 2 * π ^ 2 * x) / (x ^ 2 + π ^ 2) ^ 2 := by
  simp
  ring

/-- At the transit frequency, the general expression for the resistance reduces to (−(4π² − x²)(eˣ − x − 1) − 8π²x)/(x² + 4π²)². -/
theorem resistance_at_transit_frequency (x : ℝ) (hx : 0 < x) :
    ((x ^ 2 - (2 * π) ^ 2) * (exp x * cos (2 * π) - x - 1) - 2 * x * (2 * π) * (2 * π - exp x * sin (2 * π))) / (x ^ 2 + (2 * π) ^ 2) ^ 2 = ((-(4 * π ^ 2 - x ^ 2)) * (exp x - x - 1) - 8 * π ^ 2 * x) / (x ^ 2 + 4 * π ^ 2) ^ 2 := by
  simp
  ring

end SmallSignalFieldModesAndResistance
